import Mathlib

/-!
# Self-repulsive draining of a transistor channel

After the gate of an n-channel transistor stops supporting the channel electrons, they drift by self-repulsion to source and drain, which are perfect sinks. The mobility μ is constant, and diffusion, trapping and recombination are neglected. The overdrive is the magnitude of the electron sheet charge divided by the gate capacitance per area. It is taken as a time-dependent peak value times a fixed profile f(ξ) with maximum 1, where ξ = x/L is the position along the channel divided by its length L.

In the first theorem, u is f², and p is the separation constant c in the profile equation d²u/dξ² = −2c√u. In the other theorems, p is cμ/L², amp is the peak overdrive at time zero, and tt is the time since the gate dropped.
-/

open Real

namespace SelfRepulsiveDrainingOfATransistor

/-- Half the derivative with respect to u of the squared slope (du/dξ)² = (8p/3)(1 − u^(3/2)) equals −2p√u. This is the value of d²u/dξ² in the profile equation. -/
theorem half_deriv_squared_slope_eq_profile_curvature (u p : ℝ) (hu : 0 < u) (hp : 0 < p) :
    deriv (fun u ↦ 8 * p / 3 * (1 - (√u) ^ 3)) u / 2 = (-2) * p * √u := by
  have hder : HasDerivAt (fun u ↦ 8 * p / 3 * (1 - (√u) ^ 3)) _ u :=
    ((((hasDerivAt_id' _).sqrt (by positivity)).fun_pow 3).const_sub 1).const_mul (8 * p / 3)
  rw [hder.deriv]
  field_simp
  ring

/-- The peak overdrive amp/(1 + p·amp·tt) has a time derivative equal to −p times its own square. -/
theorem deriv_peak_overdrive_eq_neg_rate_mul_sq (p tt amp : ℝ) (hp : 0 < p) (htt : 0 < tt) (hamp : 0 < amp) :
    deriv (fun tt ↦ amp / (1 + p * amp * tt)) tt = (-p) * (amp / (1 + p * amp * tt)) ^ 2 := by
  have hder : HasDerivAt (fun tt ↦ amp / (1 + p * amp * tt)) _ tt :=
    (hasDerivAt_const _ amp).fun_div (((hasDerivAt_id' _).const_mul (p * amp)).const_add 1) (by positivity)
  rw [hder.deriv]
  field_simp
  ring

/-- The inverse-time expression 1/(p·tt) exceeds the peak overdrive amp/(1 + p·amp·tt) by that peak overdrive divided by p·amp·tt. -/
theorem inverse_time_law_sub_peak_overdrive (p tt amp : ℝ) (hp : 0 < p) (htt : 0 < tt) (hamp : 0 < amp) :
    1 / (p * tt) - amp / (1 + p * amp * tt) = amp / (1 + p * amp * tt) / (p * amp * tt) := by
  field_simp
  ring

end SelfRepulsiveDrainingOfATransistor
